import Mathlib

/-!
# Dopant diffusion into silicon from a glass of finite diffusivity

A glass fills −Ls < x < 0, with uniform initial dopant concentration C₀ and constant diffusivity Gs. No dopant crosses its outer face. Initially undoped silicon with constant diffusivity Ds fills x > 0. At the interface, the silicon's dopant concentration is ks times the glass's.

Let sv be the Laplace variable for time, bv = ks·√Ds/Ls, tv = Ls²/Gs the mixing time, and z = Ls·√(sv/Gs). Two Laplace transforms, obtained from the diffusion equations and dopant conservation, are taken as given. The fraction of dopant delivered to the silicon has the transform F̄ = bv/(sv·(√sv + bv·z·coth z)). The glass concentration divided by C₀ has the transform 1/sv − F̄·(z/sinh z)·cosh[z·(1 + x/Ls)].

Perfect mixing corresponds to tv = 0. To first order in tv, z·coth z becomes 1 + sv·tv/3.
-/

open Real

namespace DopantDiffusionIntoSiliconFromA

/-- The Laplace transform of the glass concentration, divided by C₀, has zero derivative with respect to x at the outer face x = −Ls. This is written as 1 plus the derivative being equal to 1. -/
theorem transformed_glass_concentration_has_zero_slope_at_outer_face (sv Ls Ds Gs ks : ℝ) (hsv : 0 < sv) (hLs : 0 < Ls) (hDs : 0 < Ds) (hGs : 0 < Gs)
    (hks : 0 < ks) :
    1 + deriv (fun x ↦ 1 / sv - ks * √Ds / Ls / (sv * (√sv + ks * √Ds / Ls * (Ls * √(sv / Gs)) * cosh (Ls * √(sv / Gs)) / sinh (Ls * √(sv / Gs)))) * (Ls * √(sv / Gs)) / sinh (Ls * √(sv / Gs)) * cosh (Ls * √(sv / Gs) * (1 + x / Ls))) (-Ls) = 1 := by
  have hder : HasDerivAt (fun x ↦ 1 / sv - ks * √Ds / Ls / (sv * (√sv + ks * √Ds / Ls * (Ls * √(sv / Gs)) * cosh (Ls * √(sv / Gs)) / sinh (Ls * √(sv / Gs)))) * (Ls * √(sv / Gs)) / sinh (Ls * √(sv / Gs)) * cosh (Ls * √(sv / Gs) * (1 + x / Ls))) _ (-Ls) :=
    (((((hasDerivAt_id' _).div_const Ls).const_add 1).const_mul (Ls * √(sv / Gs))).cosh.const_mul (ks * √Ds / Ls / (sv * (√sv + ks * √Ds / Ls * (Ls * √(sv / Gs)) * cosh (Ls * √(sv / Gs)) / sinh (Ls * √(sv / Gs)))) * (Ls * √(sv / Gs)) / sinh (Ls * √(sv / Gs)))).const_sub (1 / sv)
  rw [hder.deriv]
  simp only [Real.sinh_eq, Real.cosh_eq, Real.tanh_eq_sinh_div_cosh]
  field_simp
  ring

/-- With z·coth z replaced by 1 + sv·tv/3, the Laplace transform of the delivered fraction has the derivative −bv²/(3·(√sv + bv)²) with respect to the mixing time tv at tv = 0. -/
theorem transformed_delivered_fraction_first_order_coefficient_in_mixing_time (sv bv : ℝ) (hsv : 0 < sv) (hbv : 0 < bv) (hne : sv * (√sv + bv * (1 + sv * 0 / 3)) ≠ 0) :
    deriv (fun tv ↦ bv / (sv * (√sv + bv * (1 + sv * tv / 3)))) 0 = (-bv ^ 2) / (3 * (√sv + bv) ^ 2) := by
  have hder : HasDerivAt (fun tv ↦ bv / (sv * (√sv + bv * (1 + sv * tv / 3)))) _ 0 :=
    (hasDerivAt_const _ bv).fun_div (((((((hasDerivAt_id' _).const_mul sv).div_const 3).const_add 1).const_mul bv).const_add (√sv)).const_mul sv) (by positivity)
  rw [hder.deriv]
  field_simp
  ring

end DopantDiffusionIntoSiliconFromA
